import Mathlib

/-!
# Geometric conservation defect of a moving polygonal cell

A polygonal mesh cell has straight edges and counterclockwise nodes moving at constant velocities. Node i starts at (xi, yi) and has velocity (ui, vi), as in x1, y1, u1, v1; tau is the time since the step began. With a × b = aₓbᵧ − aᵧbₓ, an edge sweeps area outward at the rate (mean velocity of its two nodes) × (edge vector). Avel is the signed area of the polygon formed by five node velocities.

A solver computes swept areas as the step length times this rate, evaluated at the fraction th of the step. The defect is the cell's area change minus the sum of these swept areas. For a square corner cell of an oxidising silicon fin, hh is the side length at the step's start, and ss is the distance by which each of its two outer edges recedes during the step.
-/

open Real

namespace GeometricConservationDefectOfAMoving

/-- For the edge from node 1 to node 2, the time derivative of the sweep rate at any time tau > 0 equals the cross product of the two node velocities, u1·v2 − u2·v1. -/
theorem sweep_rate_derivative_eq_cross_of_node_velocities (x1 x2 y1 y2 u1 u2 v1 v2 tau : ℝ) (htau : 0 < tau) :
    deriv (fun tau ↦ ((u1 + u2) * (y2 + tau * v2 - (y1 + tau * v1)) - (v1 + v2) * (x2 + tau * u2 - (x1 + tau * u1))) / 2) tau = u1 * v2 - u2 * v1 := by
  have hder : HasDerivAt (fun tau ↦ ((u1 + u2) * (y2 + tau * v2 - (y1 + tau * v1)) - (v1 + v2) * (x2 + tau * u2 - (x1 + tau * u1))) / 2) _ tau :=
    ((((((hasDerivAt_id' _).mul_const v2).const_add y2).fun_sub (((hasDerivAt_id' _).mul_const v1).const_add y1)).const_mul (u1 + u2)).fun_sub (((((hasDerivAt_id' _).mul_const u2).const_add x2).fun_sub (((hasDerivAt_id' _).mul_const u1).const_add x1)).const_mul (v1 + v2))).div_const 2
  rw [hder.deriv]
  ring

/-- The signed areas of the velocity triangle of nodes 1, 2, 3 and the velocity quadrilateral of nodes 1, 3, 4, 5 add up to the signed area Avel of the velocity pentagon. -/
theorem velocity_pentagon_area_eq_triangle_add_quadrilateral (u1 u2 u3 u4 u5 v1 v2 v3 v4 v5 Avel : ℝ)
    (eAvel : Avel = (u1 * v2 - u2 * v1 + u2 * v3 - u3 * v2 + u3 * v4 - u4 * v3 + u4 * v5 - u5 * v4 + u5 * v1 - u1 * v5) / 2) :
    (u1 * v2 - u2 * v1 + u2 * v3 - u3 * v2 + u3 * v1 - u1 * v3) / 2 + (u1 * v3 - u3 * v1 + u3 * v4 - u4 * v3 + u4 * v5 - u5 * v4 + u5 * v1 - u1 * v5) / 2 = Avel := by
  subst eAvel
  ring

/-- For positive th, hh and ss, the area change (hh − ss)² − hh² of the square corner cell minus the computed swept area −2·ss·(hh − th·ss) of its two receding edges equals (1 − 2·th)·ss². -/
theorem square_corner_cell_defect (th hh ss : ℝ) (hth : 0 < th) (hhh : 0 < hh) (hss : 0 < ss) :
    (hh - ss) ^ 2 - hh ^ 2 + 2 * ss * (hh - th * ss) = (1 - 2 * th) * ss ^ 2 := by
  ring

end GeometricConservationDefectOfAMoving
